import Mathlib

/-!
# Hydrogen pairing on Si(100) dimers and the order of desorption

Hydrogen on Si(100) is modelled as independent two-site dimers in equilibrium at temperature T. H₂ leaves only doubly occupied dimers, with a coverage-independent rate constant, so the desorption order is ∂ln x/∂ln θ at fixed T (x: doubly occupied fraction; θ: coverage, atoms per site). With pairing energy ε, q = exp(−ε/k_BT). A dimer's four states have weights 1 (empty), z, z (one atom) and z²/q (two atoms), z being an atom's activity. Xi is their sum; thz and xz are θ and x expressed through z.

Elsewhere t is θ; xf and nf are x and the order in closed form, with auxiliary square root Df. Their counterparts xl, nl and Dl belong to the low-coverage form, which sets the empty fraction to 1 in the pairing equilibrium. There r is θ/q, and share is the paired share of atoms, x/θ.
-/

open Real

namespace HydrogenPairingOnSiDimersAnd

/-- The fraction of singly occupied dimers, 2z/Xi, equals twice the difference between the coverage and the doubly occupied fraction. -/
theorem singly_occupied_fraction (z q Xi thz xz : ℝ) (hz : 0 < z) (hq : 0 < q) (eXi : Xi = 1 + 2 * z + z ^ 2 / q)
    (ethz : thz = (z + z ^ 2 / q) / Xi) (exz : xz = z ^ 2 / (q * Xi)) :
    2 * z / Xi = 2 * (thz - xz) := by
  subst exz ethz eXi
  field_simp
  ring

/-- The fraction of empty dimers, 1/Xi, equals one minus twice the coverage plus the doubly occupied fraction. -/
theorem empty_dimer_fraction (z q Xi thz xz : ℝ) (hz : 0 < z) (hq : 0 < q) (eXi : Xi = 1 + 2 * z + z ^ 2 / q)
    (ethz : thz = (z + z ^ 2 / q) / Xi) (exz : xz = z ^ 2 / (q * Xi)) :
    1 / Xi = 1 - 2 * thz + xz := by
  subst exz ethz eXi
  field_simp
  ring

/-- At every positive activity, the coverage θ and the doubly occupied fraction x of the four-state model satisfy (θ − x)² = q·x·(1 − 2θ + x). -/
theorem pairing_equilibrium_relation (z q Xi thz xz : ℝ) (hz : 0 < z) (hq : 0 < q) (eXi : Xi = 1 + 2 * z + z ^ 2 / q)
    (ethz : thz = (z + z ^ 2 / q) / Xi) (exz : xz = z ^ 2 / (q * Xi)) :
    (thz - xz) ^ 2 = q * xz * (1 - 2 * thz + xz) := by
  subst exz ethz eXi
  field_simp
  ring

/-- With the closed form of the doubly occupied fraction xf inserted, the expression 2t(1 − t)/(t + xf − 2t²) for the desorption order equals 1 + 1/Df, provided the denominators are nonzero. -/
theorem four_state_order_closed_form (t q Df nf xf : ℝ) (ht : 0 < t) (hq : 0 < q) (hne : Df ≠ 0) (hne1 : 1 + Df ≠ 0)
    (hne2 : t + xf - 2 * t ^ 2 ≠ 0) (eDf : Df = √(1 + 4 * t * (1 - t) * (1 - q) / q))
    (enf : nf = 1 + 1 / Df) (exf : xf = t - 2 * t * (1 - t) / (1 + Df)) :
    2 * t * (1 - t) / (t + xf - 2 * t ^ 2) = nf := by
  subst exf enf eDf
  grind

/-- For zero pairing energy (q = 1), the closed form of the doubly occupied fraction equals the square of the coverage. -/
theorem pair_fraction_is_coverage_squared_without_pairing_energy (t : ℝ) (ht : 0 < t) (hne : 1 + √(1 + 4 * t * (1 - t) * (1 - 1) / 1) ≠ 0) :
    t - 2 * t * (1 - t) / (1 + √(1 + 4 * t * (1 - t) * (1 - 1) / 1)) = t ^ 2 := by
  simp
  ring

/-- With the low-coverage doubly occupied fraction xl inserted, the expression 2t/(t + xl) for the desorption order equals 1 + 1/Dl, provided t + xl is nonzero. -/
theorem low_coverage_order_closed_form (t q Dl nl xl : ℝ) (ht : 0 < t) (hq : 0 < q) (hne : t + xl ≠ 0)
    (eDl : Dl = √(1 + 4 * t / q)) (enl : nl = 1 + 1 / Dl) (exl : xl = t - 2 * t / (1 + Dl)) :
    2 * t / (t + xl) = nl := by
  subst exl enl eDl
  grind

/-- In the low-coverage form, the paired share of the atoms at coverage r·q is 1 − 2/(1 + √(1 + 4r)), which depends only on the ratio r of the coverage to q. -/
theorem low_coverage_paired_share_depends_only_on_ratio (r q share : ℝ) (hr : 0 < r) (hq : 0 < q) (eshare : share = 1 - 2 / (1 + √(1 + 4 * r))) :
    (r * q - 2 * (r * q) / (1 + √(1 + 4 * (r * q) / q))) / (r * q) = share := by
  subst eshare
  field_simp

/-- In the low-coverage form, the desorption order at coverage 3q/4 is 3/2. -/
theorem low_coverage_order_three_halves_at_three_quarters_q (q : ℝ) (hq : 0 < q) :
    1 + 1 / √(1 + 4 * (3 * q / 4) / q) = 3 / 2 := by
  field_simp
  ring

/-- In the low-coverage form, the doubly occupied fraction at coverage 2q is q, so half of the atoms are paired. -/
theorem low_coverage_half_pairing_at_two_q (q : ℝ) (hq : 0 < q) :
    2 * q - 2 * (2 * q) / (1 + √(1 + 4 * (2 * q) / q)) = q := by
  field_simp
  ring

/-- In the low-coverage form, the desorption order at coverage 2q is 4/3. -/
theorem low_coverage_order_four_thirds_at_two_q (q : ℝ) (hq : 0 < q) :
    1 + 1 / √(1 + 4 * (2 * q) / q) = 4 / 3 := by
  field_simp
  ring

end HydrogenPairingOnSiDimersAnd
